import Mathlib

/-!
# Match and transmission of a symmetric two-port from its even and odd impedances

A linear, symmetric, reciprocal two-port, such as an absorptive lattice filter, sits between terminations Z₀. Its input impedances, divided by Z₀, are ze when the ports are driven in phase (even mode) and zo when they are driven in antiphase (odd mode). A mode of normalized impedance x reflects with Γ = (x − 1)/(x + 1). Driving one port is half the sum of the two drives, so the reflection S11 is half the sum, and the transmission S21 half the difference, of the even and odd reflection coefficients. The two-port is matched when ze·zo = 1, and its transmission is then (ze − 1)/(ze + 1). The theorems take all impedances real and positive, that is, purely resistive. A derivative multiplied by its variable is the derivative with respect to that variable's logarithm; at the match, the factor 1/ze equals zo.
-/

open Real

namespace MatchAndTransmissionOfASymmetric

/-- Half the sum of the even and odd reflection coefficients equals S11 = (ze·zo − 1)/((ze + 1)(zo + 1)). -/
theorem reflection_eq_half_sum_of_mode_reflections (ze zo S11 : ℝ) (hze : 0 < ze) (hzo : 0 < zo)
    (eS11 : S11 = (ze * zo - 1) / ((ze + 1) * (zo + 1))) :
    ((ze - 1) / (ze + 1) + (zo - 1) / (zo + 1)) / 2 = S11 := by
  subst eS11
  field_simp
  ring

/-- Half the difference of the reflection coefficients, even minus odd, equals S21 = (ze − zo)/((ze + 1)(zo + 1)). -/
theorem transmission_eq_half_difference_of_mode_reflections (ze zo S21 : ℝ) (hze : 0 < ze) (hzo : 0 < zo)
    (eS21 : S21 = (ze - zo) / ((ze + 1) * (zo + 1))) :
    ((ze - 1) / (ze + 1) - (zo - 1) / (zo + 1)) / 2 = S21 := by
  subst eS21
  field_simp
  ring

/-- For a positive normalized impedance x, the reflection coefficient Γ = (x − 1)/(x + 1) obeys x·dΓ/dx = (1 − Γ²)/2. -/
theorem mode_reflection_sensitivity_to_log_impedance (x : ℝ) (hx : 0 < x) :
    x * deriv (fun x ↦ (x - 1) / (x + 1)) x = (1 - ((x - 1) / (x + 1)) ^ 2) / 2 := by
  have hder : HasDerivAt (fun x ↦ (x - 1) / (x + 1)) _ x :=
    ((hasDerivAt_id' _).sub_const 1).fun_div ((hasDerivAt_id' _).add_const 1) (by positivity)
  rw [hder.deriv]
  field_simp
  ring

/-- At the match zo = 1/ze, with ze held fixed, zo·∂S11/∂zo = (1 − S21²)/4, where S21 = (ze − 1)/(ze + 1) is the matched transmission. -/
theorem reflection_sensitivity_to_log_odd_impedance_at_match (ze : ℝ) (hze : 0 < ze) :
    1 / ze * deriv (fun zo ↦ (ze * zo - 1) / ((ze + 1) * (zo + 1))) (1 / ze) = (1 - ((ze - 1) / (ze + 1)) ^ 2) / 4 := by
  have hder : HasDerivAt (fun zo ↦ (ze * zo - 1) / ((ze + 1) * (zo + 1))) _ (1 / ze) :=
    (((hasDerivAt_id' _).const_mul ze).sub_const 1).fun_div (((hasDerivAt_id' _).add_const 1).const_mul (ze + 1)) (by positivity)
  rw [hder.deriv]
  field_simp
  ring

/-- At the match zo = 1/ze, with ze held fixed, zo·∂S21/∂zo = −(1 − S21²)/4, where S21 on the right is the matched transmission (ze − 1)/(ze + 1). -/
theorem transmission_sensitivity_to_log_odd_impedance_at_match (ze : ℝ) (hze : 0 < ze) :
    1 / ze * deriv (fun zo ↦ (ze - zo) / ((ze + 1) * (zo + 1))) (1 / ze) = (-(1 - ((ze - 1) / (ze + 1)) ^ 2)) / 4 := by
  have hder : HasDerivAt (fun zo ↦ (ze - zo) / ((ze + 1) * (zo + 1))) _ (1 / ze) :=
    ((hasDerivAt_id' _).const_sub ze).fun_div (((hasDerivAt_id' _).add_const 1).const_mul (ze + 1)) (by positivity)
  rw [hder.deriv]
  field_simp
  ring

end MatchAndTransmissionOfASymmetric
